import Mathlib

/-!
# Infrared absorbance of a gas with unresolved spectral structure

A detector sums transmitted light over unresolved structure before the logarithm is taken. Beer's law holds at each wavenumber, and absorbance is the negative natural logarithm of the total transmission. The column u is number density times path length.

In the first two theorems the light has two wavenumbers with positive weights a1 and a2, normalised to w1 and w2, and absorption cross-sections k1 and k2 per molecule. Their weighted mean is mean1. Tm is the transmission at column u, and Ks is the mean cross-section weighted by the light that survives this column.

In the last theorem n1 is the mean and n2 the variance of the cross-section, d1 the outlet column and d2 the inlet column. The factor ep scales both columns. Each absorbance is cut after the term quadratic in the column, and the common factor ep is cancelled from their ratio.
-/

open Real

namespace InfraredAbsorbanceOfAGasWith

/-- For light of two wavenumbers, the derivative of the absorbance with respect to the column, taken at zero column, is the weighted mean cross-section. -/
theorem absorbance_slope_at_zero_column_eq_mean_cross_section (a1 a2 k1 k2 w1 w2 mean1 : ℝ) (ha1 : 0 < a1) (ha2 : 0 < a2) (hk1 : 0 < k1) (hk2 : 0 < k2)
    (ew1 : w1 = a1 / (a1 + a2)) (ew2 : w2 = a2 / (a1 + a2))
    (emean1 : mean1 = w1 * k1 + w2 * k2) :
    deriv (fun u ↦ -log (a1 / (a1 + a2) * exp ((-k1) * u) + a2 / (a1 + a2) * exp ((-k2) * u))) 0 = mean1 := by
  subst emean1 ew2 ew1
  have hder : HasDerivAt (fun u ↦ -log (a1 / (a1 + a2) * exp ((-k1) * u) + a2 / (a1 + a2) * exp ((-k2) * u))) _ 0 :=
    (((((hasDerivAt_id' _).const_mul (-k1)).exp.const_mul (a1 / (a1 + a2))).fun_add (((hasDerivAt_id' _).const_mul (-k2)).exp.const_mul (a2 / (a1 + a2)))).log (by positivity)).fun_neg
  rw [hder.deriv]
  field_simp
  ring

/-- For light of two wavenumbers, the derivative of the absorbance with respect to the column, taken at any positive column, is the mean cross-section of the light that survives that column. -/
theorem absorbance_slope_eq_mean_cross_section_of_surviving_light (u a1 a2 k1 k2 w1 w2 Tm Ks : ℝ) (hu : 0 < u) (ha1 : 0 < a1) (ha2 : 0 < a2) (hk1 : 0 < k1)
    (hk2 : 0 < k2) (ew1 : w1 = a1 / (a1 + a2)) (ew2 : w2 = a2 / (a1 + a2))
    (eTm : Tm = w1 * exp ((-k1) * u) + w2 * exp ((-k2) * u))
    (eKs : Ks = (w1 * k1 * exp ((-k1) * u) + w2 * k2 * exp ((-k2) * u)) / Tm) :
    deriv (fun u ↦ -log (a1 / (a1 + a2) * exp ((-k1) * u) + a2 / (a1 + a2) * exp ((-k2) * u))) u = Ks := by
  subst eKs eTm ew2 ew1
  have hder : HasDerivAt (fun u ↦ -log (a1 / (a1 + a2) * exp ((-k1) * u) + a2 / (a1 + a2) * exp ((-k2) * u))) _ u :=
    (((((hasDerivAt_id' _).const_mul (-k1)).exp.const_mul (a1 / (a1 + a2))).fun_add (((hasDerivAt_id' _).const_mul (-k2)).exp.const_mul (a2 / (a1 + a2)))).log (by positivity)).fun_neg
  rw [hder.deriv]
  ring

/-- The ratio of outlet to inlet absorbance, each cut after the quadratic term, has the derivative (d1/d2) · n2/(2 · n1) · (d2 − d1) with respect to the common scale factor of the columns, at scale factor zero. -/
theorem deriv_outlet_inlet_absorbance_ratio_at_zero_scale (n1 n2 d1 d2 : ℝ) (hn1 : 0 < n1) (hn2 : 0 < n2) (hd1 : 0 < d1) (hd2 : 0 < d2)
    (hne : n1 - n2 * 0 * d2 / 2 ≠ 0) :
    deriv (fun ep ↦ d1 / d2 * (n1 - n2 * ep * d1 / 2) / (n1 - n2 * ep * d2 / 2)) 0 = d1 / d2 * n2 / (2 * n1) * (d2 - d1) := by
  have hder : HasDerivAt (fun ep ↦ d1 / d2 * (n1 - n2 * ep * d1 / 2) / (n1 - n2 * ep * d2 / 2)) _ 0 :=
    ((((((hasDerivAt_id' _).const_mul n2).mul_const d1).div_const 2).const_sub n1).const_mul (d1 / d2)).fun_div (((((hasDerivAt_id' _).const_mul n2).mul_const d2).div_const 2).const_sub n1) (by positivity)
  rw [hder.deriv]
  field_simp
  ring

end InfraredAbsorbanceOfAGasWith
